import Mathlib

/-!
# Bounds on ⟨P₄⟩ for given ⟨P₂⟩ in a uniaxial sample

In a uniaxial sample, molecular axes make angles θ with the symmetry axis Z, following a non-negative, normalised distribution. With m₁ = ⟨cos²θ⟩ and m₂ = ⟨cos⁴θ⟩, the Legendre order parameters are s = ⟨P₂⟩ = (3m₁−1)/2 and ⟨P₄⟩ = (35m₂−30m₁+3)/8, so m₁ = (1+2s)/3. Since m₁² ≤ m₂ ≤ m₁, ⟨P₄⟩ lies between a lower bound L (m₂ = m₁², all molecules on one cone) and an upper bound U (m₂ = m₁, each molecule parallel or perpendicular to Z).

For a real Raman tensor axially symmetric about the molecular axis, ap is the perpendicular principal value α⊥, dl is the anisotropy α∥−α⊥, and m is m₁. For independently scattering molecules, with incident and detected fields polarised along Z, the intensity is proportional to ⟨α_ZZ²⟩ = ap²+2·ap·dl·m+dl²·m₂. The theorems are algebraic identities for these bounds.
-/

open Real

namespace BoundsOnPForGivenP

/-- The width U − L between the two bounds on ⟨P₄⟩ factorises as (35/36)(1 + 2s)(1 − s). -/
theorem width_between_bounds_factorised (s : ℝ) :
    (5 * s + 7) / 12 - (35 * s ^ 2 - 10 * s - 7) / 18 = 35 * (1 + 2 * s) * (1 - s) / 36 := by
  ring

/-- With m₁ = (1 + 2s)/3, the expression (35/8)m₁(1 − m₁) equals the width (35/36)(1 + 2s)(1 − s). -/
theorem width_in_terms_of_mean_cos_squared (s : ℝ) :
    35 * ((1 + 2 * s) / 3) * (1 - (1 + 2 * s) / 3) / 8 = 35 * (1 + 2 * s) * (1 - s) / 36 := by
  ring

/-- The width (35/36)(1 + 2s)(1 − s) equals 35/32 − (35/18)(s − 1/4)², a downward parabola in s with vertex value 35/32 at s = 1/4. -/
theorem width_completed_square (s : ℝ) :
    35 * (1 + 2 * s) * (1 - s) / 36 = 35 / 32 - 35 * (s - 1 / 4) ^ 2 / 18 := by
  ring

/-- The lower bound L equals (35/18)(s − 1/7)² − 3/7, an upward parabola in s with vertex value −3/7 at s = 1/7. -/
theorem lower_bound_completed_square (s : ℝ) :
    (35 * s ^ 2 - 10 * s - 7) / 18 = 35 * (s - 1 / 7) ^ 2 / 18 - 3 / 7 := by
  ring

/-- For m > 0, the expression for ⟨α_ZZ²⟩ at m₂ = m equals m·α∥² + (1 − m)·α⊥², where α∥ = ap + dl and α⊥ = ap. -/
theorem raman_mean_square_at_upper_bound_is_weighted_sum (m ap dl : ℝ) (hm : 0 < m) :
    ap ^ 2 + 2 * ap * dl * m + dl ^ 2 * m = m * (ap + dl) ^ 2 + (1 - m) * ap ^ 2 := by
  ring

end BoundsOnPForGivenP
